import Mathlib

/-!
# Damping of concentration noise by a blend tank

Slurry flows at constant rate q through a perfectly mixed tank of constant volume vol; its oxidiser does not react there. The residence time is a = vol/q. The inlet oxidiser concentration has stationary noise with variance σ² and autocovariance σ²exp(−|w|/b), where w is the time lag and b the correlation time. The stationary outlet-to-inlet variance ratio is taken as G = b/(a + b). Further, z is a target outlet-to-inlet ratio of standard deviations, and sj is the standard deviation of the amount of oxidiser dosed per unit time. The symbol x denotes a/b, so G = 1/(1 + x), except in long_step_variance_with_tank, where x is the duration of a polishing step. Averaging over this step turns an autocovariance exp(−|w|/θ) into the variance f(x/θ), with f(u) ≈ 2/u − 2/u² for large u.
-/

open Real

namespace DampingOfConcentrationNoiseByA

/-- With the tank volume q·b·(1/z² − 1), the variance ratio G = b/(b + vol/q) equals z². -/
theorem volume_for_target_scatter_ratio (b z q : ℝ) (hb : 0 < b) (hz : 0 < z) (hq : 0 < q)
    (hne : b + q * b * (1 / z ^ 2 - 1) / q ≠ 0) :
    b / (b + q * b * (1 / z ^ 2 - 1) / q) = z ^ 2 := by
  field_simp
  ring

/-- The variance ratio 1/(1 + x) equals its small-tank form 1 − x plus the remainder x²/(1 + x). -/
theorem variance_ratio_small_tank_form_with_remainder (x : ℝ) (hx : 0 < x) :
    1 / (1 + x) = 1 - x + x ^ 2 / (1 + x) := by
  field_simp
  ring

/-- The variance ratio 1/(1 + x) equals its large-tank form 1/x − 1/x² plus the remainder 1/[x²(1 + x)]. -/
theorem variance_ratio_large_tank_form_with_remainder (x : ℝ) (hx : 0 < x) :
    1 / (1 + x) = 1 / x - 1 / x ^ 2 + 1 / (x ^ 2 * (1 + x)) := by
  field_simp
  ring

/-- The small-tank form 1 − x divided by the exact variance ratio is 1 − x². -/
theorem small_tank_form_over_exact_variance_ratio (x : ℝ) (hx : 0 < x) :
    (1 - x) / (1 / (1 + x)) = 1 - x ^ 2 := by
  field_simp
  ring

/-- The large-tank form 1/x − 1/x² divided by the exact variance ratio is 1 − 1/x². -/
theorem large_tank_form_over_exact_variance_ratio (x : ℝ) (hx : 0 < x) :
    (1 / x - 1 / x ^ 2) / (1 / (1 + x)) = 1 - 1 / x ^ 2 := by
  field_simp
  ring

/-- The logarithmic slope x·d(ln G)/dx of the variance ratio G = 1/(1 + x) is −x/(1 + x). -/
theorem log_log_slope_of_variance_ratio (x : ℝ) (hx : 0 < x) :
    x * deriv (fun x ↦ log (1 / (1 + x))) x = (-x) / (1 + x) := by
  have hder : HasDerivAt (fun x ↦ log (1 / (1 + x))) _ x :=
    ((hasDerivAt_const _ 1).fun_div ((hasDerivAt_id' _).const_add 1) (by positivity)).log (by positivity)
  rw [hder.deriv]
  field_simp
  ring

/-- For an inlet standard deviation σ = sj/q, the outlet variance σ²G equals sj²·b/[q(vol + q·b)]. -/
theorem outlet_variance_for_given_dosing_noise (b vol q sj : ℝ) (hb : 0 < b) (hvol : 0 < vol) (hq : 0 < q) (hsj : 0 < sj) :
    (sj / q) ^ 2 * b / (b + vol / q) = sj ^ 2 * b / (q * (vol + q * b)) := by
  field_simp
  ring

/-- For a ≠ b and positive lag w, the normalised outlet autocovariance c(w) = [a·exp(−w/a) − b·exp(−w/b)]/(a − b) satisfies a·dc/dw + c = exp(−w/b). -/
theorem outlet_autocorrelation_satisfies_tank_equation (a b w : ℝ) (ha : 0 < a) (hb : 0 < b) (hw : 0 < w) (hne : a - b ≠ 0) :
    a * deriv (fun w ↦ (a * exp ((-w) / a) - b * exp ((-w) / b)) / (a - b)) w + (a * exp ((-w) / a) - b * exp ((-w) / b)) / (a - b) = exp ((-w) / b) := by
  have hder : HasDerivAt (fun w ↦ (a * exp ((-w) / a) - b * exp ((-w) / b)) / (a - b)) _ w :=
    ((((hasDerivAt_id' _).fun_neg.div_const a).exp.const_mul a).fun_sub (((hasDerivAt_id' _).fun_neg.div_const b).exp.const_mul b)).div_const (a - b)
  rw [hder.deriv]
  field_simp
  ring

/-- For a step of duration x and a ≠ b, replacing f(u) by 2/u − 2/u² in G·[a·f(x/a) − b·f(x/b)]/(a − b), the variance of the step-averaged outlet concentration in units of σ², gives (2b/x)·{1 − (a² + ab + b²)/[(a + b)x]}. -/
theorem long_step_variance_with_tank (a b x : ℝ) (ha : 0 < a) (hb : 0 < b) (hx : 0 < x) (hne : a - b ≠ 0) :
    b / (a + b) * (a * (2 * a / x - 2 * a ^ 2 / x ^ 2) - b * (2 * b / x - 2 * b ^ 2 / x ^ 2)) / (a - b) = 2 * b / x * (1 - (a ^ 2 + a * b + b ^ 2) / ((a + b) * x)) := by
  field_simp
  ring

/-- The coefficients of −1/(step duration) in the relative corrections to the long-step variance, (a² + ab + b²)/(a + b) with the tank and b without it, differ by a²/(a + b). -/
theorem difference_of_long_step_correction_coefficients (a b : ℝ) (ha : 0 < a) (hb : 0 < b) :
    (a ^ 2 + a * b + b ^ 2) / (a + b) - b = a ^ 2 / (a + b) := by
  field_simp
  ring

end DampingOfConcentrationNoiseByA
